import Mathlib

/-!
# Holding current of a latched pnp–npn pair with shunt resistors

An n-well in a p-type substrate forms a pnp and an npn transistor, each with its collector as the base of the other. One shunt resistor joins the well to the supply node, another joins the substrate to ground. Both transistors conduct with fixed base–emitter voltages, no photocurrent flows, and each collector current is at most the gain times the base current. The holding current is the lower bound on the total current drawn from the supply node, reached when both collector currents equal gain times base current. At this holding point the base currents are (w + a·s)/(a·b − 1) for the pnp and (s + b·w)/(a·b − 1) for the npn. Here a and b are the current gains of the npn and the pnp, and w and s are the currents through the well and substrate shunt resistors.
-/

open Real

namespace HoldingCurrentOfALatchedPnp

/-- The pnp and npn base currents at the holding point and the two shunt currents add up to the holding current (w·b·(a + 1) + s·a·(b + 1))/(a·b − 1). -/
theorem base_and_shunt_currents_sum_to_holding_current (a b w s : ℝ) (ha : 0 < a) (hb : 0 < b) (hw : 0 < w) (hs : 0 < s) (hne : a * b - 1 ≠ 0) :
    (w + a * s) / (a * b - 1) + (s + b * w) / (a * b - 1) + w + s = (w * b * (a + 1) + s * a * (b + 1)) / (a * b - 1) := by
  field_simp
  ring

/-- The well shunt current plus the pnp emitter current at the holding point, which is b + 1 times the pnp base current, equals the same holding current. -/
theorem well_shunt_plus_pnp_emitter_current_eq_holding_current (a b w s : ℝ) (ha : 0 < a) (hb : 0 < b) (hw : 0 < w) (hs : 0 < s) (hne : a * b - 1 ≠ 0) :
    w + (b + 1) * (w + a * s) / (a * b - 1) = (w * b * (a + 1) + s * a * (b + 1)) / (a * b - 1) := by
  grind

end HoldingCurrentOfALatchedPnp
